import Mathlib

/-!
# Radial return for an elastically isotropic von Mises solid with linear hardening

Consider one backward Euler step of small-strain, rate-independent plasticity with von Mises yield, associated flow, linear hardening and isotropic elasticity. Gs is the shear modulus, Hs the hardening modulus and Ys the yield stress at the start of the step. The trial stress deviator, reached with the plastic strain frozen, has von Mises stress Q = Ys + u, so u is its excess over the yield stress. Ys, u, Gs and Hs are all taken positive. For an equivalent plastic strain increment Δp, the final von Mises stress is q = Ys + Hs·Δp. The final deviator s satisfies (1 + 3·Gs·Δp/q)·s = trial deviator, and taking the von Mises norm gives q + 3·Gs·Δp = Q. These relations are the premises. The theorems verify the algebra for the increment Δp = u/(3·Gs + Hs).
-/

open Real

namespace RadialReturnForAnElasticallyIsotropic

/-- For the plastic strain increment Δp = u/(3·Gs + Hs), the hardened yield stress Ys + Hs·Δp plus the stress 3·Gs·Δp removed by plastic flow equals the trial von Mises stress Ys + u. -/
theorem radial_increment_satisfies_return_equation (Ys u Gs Hs : ℝ) (hYs : 0 < Ys) (hu : 0 < u) (hGs : 0 < Gs) (hHs : 0 < Hs) :
    Ys + Hs * (u / (3 * Gs + Hs)) + 3 * Gs * (u / (3 * Gs + Hs)) = Ys + u := by
  field_simp
  ring

/-- With Δp = u/(3·Gs + Hs) and q = Ys + Hs·Δp, the factor 1/(1 + 3·Gs·Δp/q) that scales the trial deviator equals 1 − 3·Gs·u/((Ys + u)·(3·Gs + Hs)). -/
theorem radial_return_scale_factor_closed_form (Ys u Gs Hs : ℝ) (hYs : 0 < Ys) (hu : 0 < u) (hGs : 0 < Gs) (hHs : 0 < Hs) :
    1 / (1 + 3 * Gs * (u / (3 * Gs + Hs)) / (Ys + Hs * (u / (3 * Gs + Hs)))) = 1 - 3 * Gs * u / ((Ys + u) * (3 * Gs + Hs)) := by
  field_simp
  ring

end RadialReturnForAnElasticallyIsotropic
